import Mathlib

/-!
# Drift-diffusion edge currents on three nodes in a uniform field

Electrons drift and diffuse along x in a semiconductor in steady state, with Boltzmann statistics, constant mobility and temperature T, a uniform field and no generation or recombination. Nodes lie at x = 0, h, 2h. The quantity y > 0 is the rise in electrostatic potential along one edge, divided by k_BT/q, where q is the elementary charge.

The positive electron densities na and nb belong to x = 0 and x = 2h; in the central-flux theorem they belong to the left and right nodes of one edge. The middle node has density nw. Conventional current densities count positive along +x, in units of qD/h, with D the diffusion coefficient. An edge with weight w carries the current w·(right density) − (w + y)·(left density). The continuum density profile is na + (nb − na)(exp(y·x/h) − 1)/(exp(2y) − 1).
-/

open Real

namespace DriftDiffusionEdgeCurrentsOnThree

/-- At x = 2h the continuum density profile equals the prescribed end density nb. -/
theorem continuum_profile_takes_right_end_density (y na nb : ℝ) (hy : 0 < y) (hna : 0 < na) (hnb : 0 < nb) (hne : exp (2 * y) - 1 ≠ 0) :
    na + (nb - na) * (exp (y * 2) - 1) / (exp (2 * y) - 1) = nb := by
  grind

/-- For a positive weight w, the middle density nw = na + (nb − na)·w/(2w + y) makes the currents on the two edges equal. -/
theorem middle_density_equalizes_edge_currents (y na nb w nw : ℝ) (hy : 0 < y) (hna : 0 < na) (hnb : 0 < nb) (hw : 0 < w)
    (enw : nw = na + (nb - na) * w / (2 * w + y)) :
    w * nw - (w + y) * na = w * nb - (w + y) * nw := by
  subst enw
  field_simp
  ring

/-- For a positive weight w and the middle density nw = na + (nb − na)·w/(2w + y), the current on the first edge is w²(nb − na)/(2w + y) − y·na, in units of qD/h. -/
theorem first_edge_current_from_end_densities (y na nb w nw : ℝ) (hy : 0 < y) (hna : 0 < na) (hnb : 0 < nb) (hw : 0 < w)
    (enw : nw = na + (nb - na) * w / (2 * w + y)) :
    w * nw - (w + y) * na = w ^ 2 * (nb - na) / (2 * w + y) - y * na := by
  subst enw
  ring

/-- The central flux on one edge, made of the diffusion term nb − na and the drift term −y(na + nb)/2 with the mean density, equals the weighted edge current with w = 1 − y/2. -/
theorem central_flux_has_weight_one_minus_half_step (y na nb : ℝ) (hy : 0 < y) (hna : 0 < na) (hnb : 0 < nb) :
    nb - na - y * (na + nb) / 2 = (1 - y / 2) * nb - (1 - y / 2 + y) * na := by
  ring

end DriftDiffusionEdgeCurrentsOnThree
